import Mathlib

/-!
# Huang and Stokes–Wilson scattering coefficients and the density of defect clusters

A crystal with volume Os per atom contains dilute, random, identical clusters of ms defects each. The total defect number density is cs, so the cluster density is n = cs/ms. Each cluster is modelled as a point centre in an isotropic medium, with relaxation volume Os per defect, displacing atoms outward by A/r² at distance r. Here A = ks·ms·Os/(4π) and ks = B/(B + 4G/3), with bulk modulus B and shear modulus G. Qs is the length of the reciprocal-lattice vector and q the outward radial offset from it.

The kinematic diffuse intensity per atom, in units of the squared atomic scattering amplitude, is taken as given: Hs/q² at small |q| (Huang range) and, averaged over fringes, Ts/q⁴ at larger positive q (Stokes–Wilson range). The coefficients are Hs = 16π²n(Qs·A)²/Os and Ts = 128π³n·Qs·A/(27·Os). All variables in the theorems are positive.
-/

open Real

namespace HuangAndStokesWilsonScatteringCoefficients

/-- With n = cs/ms and A = ks·ms·Os/(4π), the Huang coefficient 16π²n(Qs·A)²/Os equals ks²·Qs²·Os·cs·ms. At fixed total defect density it is proportional to the cluster size ms. -/
theorem huang_coefficient_proportional_to_cluster_size (Qs Os cs ms ks : ℝ) (hQs : 0 < Qs) (hOs : 0 < Os) (hcs : 0 < cs) (hms : 0 < ms)
    (hks : 0 < ks) :
    16 * π ^ 2 * (cs / ms) * (Qs * (ks * ms * Os / (4 * π))) ^ 2 / Os = ks ^ 2 * Qs ^ 2 * Os * cs * ms := by
  field_simp
  ring

/-- With n = cs/ms and A = ks·ms·Os/(4π), the Stokes–Wilson coefficient 128π³n·Qs·A/(27·Os) equals 32π²·ks·Qs·cs/27. At fixed total defect density it does not depend on the cluster size ms. -/
theorem stokes_wilson_coefficient_independent_of_cluster_size (Qs Os cs ms ks : ℝ) (hQs : 0 < Qs) (hOs : 0 < Os) (hcs : 0 < cs) (hms : 0 < ms)
    (hks : 0 < ks) :
    128 * π ^ 3 * (cs / ms) * Qs * (ks * ms * Os / (4 * π)) / (27 * Os) = 32 * π ^ 2 * ks * Qs * cs / 27 := by
  field_simp
  ring

/-- The total defect density, expressed as 27·Ts/(32π²·ks·Qs), divided by the cluster size, expressed as 32π²·Hs/(27·ks·Qs·Os·Ts), gives the cluster density (Os/Hs)·(27·Ts/(32π²))². The elastic factor ks and the reciprocal-lattice vector length Qs cancel in this quotient. -/
theorem cluster_density_from_scattering_coefficients (Qs Os ks Hs Ts : ℝ) (hQs : 0 < Qs) (hOs : 0 < Os) (hks : 0 < ks) (hHs : 0 < Hs)
    (hTs : 0 < Ts) :
    27 * Ts / (32 * π ^ 2 * ks * Qs) / (32 * π ^ 2 * Hs / (27 * ks * Qs * Os * Ts)) = Os / Hs * (27 * Ts / (32 * π ^ 2)) ^ 2 := by
  field_simp

end HuangAndStokesWilsonScatteringCoefficients
